import Mathlib

/-!
# Rosenfeld's free-energy density and solvation in a hard-sphere fluid

A hard convex solute at infinite dilution in hard spheres is treated as one species of a uniform, isotropic mixture. Summing over species, n0 is the total number density, and n1, n2, n3 are the densities weighted by integrated mean curvature divided by 4π, surface area and volume, respectively. The excess free energy per volume, in units of kT, is taken to be Rosenfeld's

Φ = −n0 ln(1 − n3) + n1·n2/(1 − n3) + n2³/(24π(1 − n3)²).

Its partial derivatives in the pure solvent are the coefficients of the solvation free energy in units of kT: Ph0 and Ph1 multiply the solute's integrated Gaussian and mean curvatures, each divided by 4π, and ∂Φ/∂n3 multiplies its volume. For solvent spheres of volume v at pressure p, eta is the packing fraction and w3 is pv/kT as given by scaled-particle theory.
-/

open Real

namespace RosenfeldSFreeEnergyDensityAnd

/-- The partial derivative of Rosenfeld's free-energy density with respect to n0 is Ph0 = −ln(1 − n3). -/
theorem rosenfeld_free_energy_deriv_n0 (n3 n0 n1 n2 Ph0 : ℝ) (hn3 : 0 < n3) (hn0 : 0 < n0) (hn1 : 0 < n1) (hn2 : 0 < n2)
    (hne : 1 - n3 ≠ 0) (hne1 : 24 * π * (1 - n3) ^ 2 ≠ 0) (ePh0 : Ph0 = -log (1 - n3)) :
    deriv (fun n0 ↦ (-n0) * log (1 - n3) + n1 * n2 / (1 - n3) + n2 ^ 3 / (24 * π * (1 - n3) ^ 2)) n0 = Ph0 := by
  subst ePh0
  have hder : HasDerivAt (fun n0 ↦ (-n0) * log (1 - n3) + n1 * n2 / (1 - n3) + n2 ^ 3 / (24 * π * (1 - n3) ^ 2)) _ n0 :=
    (((hasDerivAt_id' _).fun_neg.mul_const (log (1 - n3))).add_const (n1 * n2 / (1 - n3))).add_const (n2 ^ 3 / (24 * π * (1 - n3) ^ 2))
  rw [hder.deriv]
  ring

/-- The partial derivative of Rosenfeld's free-energy density with respect to n1 is Ph1 = n2/(1 − n3). -/
theorem rosenfeld_free_energy_deriv_n1 (n3 n0 n1 n2 Ph1 : ℝ) (hn3 : 0 < n3) (hn0 : 0 < n0) (hn1 : 0 < n1) (hn2 : 0 < n2)
    (hne : 1 - n3 ≠ 0) (hne1 : 24 * π * (1 - n3) ^ 2 ≠ 0) (ePh1 : Ph1 = n2 / (1 - n3)) :
    deriv (fun n1 ↦ (-n0) * log (1 - n3) + n1 * n2 / (1 - n3) + n2 ^ 3 / (24 * π * (1 - n3) ^ 2)) n1 = Ph1 := by
  subst ePh1
  have hder : HasDerivAt (fun n1 ↦ (-n0) * log (1 - n3) + n1 * n2 / (1 - n3) + n2 ^ 3 / (24 * π * (1 - n3) ^ 2)) _ n1 :=
    ((((hasDerivAt_id' _).mul_const n2).div_const (1 - n3)).const_add ((-n0) * log (1 - n3))).add_const (n2 ^ 3 / (24 * π * (1 - n3) ^ 2))
  rw [hder.deriv]
  ring

/-- The three terms eta/(1 − eta), 3·eta²/(1 − eta)² and 3·eta³/(1 − eta)³, which make up v·∂Φ/∂n3 in the pure solvent, sum to the scaled-particle value w3 = eta(1 + eta + eta²)/(1 − eta)³. -/
theorem rosenfeld_pressure_terms_sum_to_scaled_particle_pressure (eta w3 : ℝ) (heta : 0 < eta) (hne : (1 - eta) ^ 3 ≠ 0) (hne1 : 1 - eta ≠ 0)
    (hne2 : (1 - eta) ^ 2 ≠ 0) (ew3 : w3 = eta * (1 + eta + eta ^ 2) / (1 - eta) ^ 3) :
    eta / (1 - eta) + 3 * eta ^ 2 / (1 - eta) ^ 2 + 3 * eta ^ 3 / (1 - eta) ^ 3 = w3 := by
  subst ew3
  field_simp
  ring

end RosenfeldSFreeEnergyDensityAnd
